import Mathlib

/-!
# Moisture uptake of a moulding compound through a layer of still air

A planar layer of moulding compound (thickness L, water diffusivity D) on an impermeable pad absorbs water through still air (thickness δ, diffusivity Dₐ). Both layers start dry and obey Fick's law. At the exposed face, concentration equals K times vapour density.

Here xi is distance from the pad divided by L; b = KDδ/(DₐL) is the air-to-compound resistance ratio; w = (δ/L)√(D/Dₐ) is the square root of the air-to-compound ratio of diffusion times; q is the square root of the Laplace variable conjugate to τ = Dt/L², with t time. The deficit from saturation is a sum of modes cos(lam·xi)·exp(−lam²τ), with dimensionless wavenumber lam.

Neglecting water stored in the air, the deficit plus b times its xi-derivative vanishes at the face, and the transformed pad concentration, relative to saturation, is 1/[q²(cosh q + b·q·sinh q)]. With storage, the allowed lam are the positive roots of a characteristic function M.
-/

open Real

namespace MoistureUptakeOfAMouldingCompound

/-- For the mode cos(lam·xi), its value plus b times its derivative with respect to xi, taken at the exposed face xi = 1, equals cos(lam) − b·lam·sin(lam). -/
theorem face_condition_expression_for_cosine_mode (lam b : ℝ) (hlam : 0 < lam) (hb : 0 < b) :
    cos (lam * 1) + b * deriv (fun xi ↦ cos (lam * xi)) 1 = cos lam - b * lam * sin lam := by
  have hder : HasDerivAt (fun xi ↦ cos (lam * xi)) _ 1 :=
    ((hasDerivAt_id' _).const_mul lam).cos
  rw [hder.deriv]
  ring

/-- The derivative of cosh((1 + b)·q) with respect to the resistance ratio b, at b = 0, is q·sinh q, which is the coefficient of b in cosh q + b·q·sinh q. -/
theorem first_order_coefficient_of_stretched_cosh (q : ℝ) (hq : 0 < q) :
    deriv (fun b ↦ cosh ((1 + b) * q)) 0 = q * sinh q := by
  have hder : HasDerivAt (fun b ↦ cosh ((1 + b) * q)) _ 0 :=
    (((hasDerivAt_id' _).const_add 1).mul_const q).cosh
  rw [hder.deriv]
  ring

/-- The characteristic function of the compound and air layers, M(lam) = cos(lam)·cos(lam·w) − (b/w)·sin(lam)·sin(lam·w), has derivative −[(1 + b)·sin(lam)·cos(lam·w) + (w + b/w)·cos(lam)·sin(lam·w)] with respect to lam. -/
theorem derivative_of_two_layer_characteristic_function (lam b w : ℝ) (hlam : 0 < lam) (hb : 0 < b) (hw : 0 < w) :
    deriv (fun lam ↦ cos lam * cos (lam * w) - b / w * sin lam * sin (lam * w)) lam = -((1 + b) * sin lam * cos (lam * w) + (w + b / w) * cos lam * sin (lam * w)) := by
  have hder : HasDerivAt (fun lam ↦ cos lam * cos (lam * w) - b / w * sin lam * sin (lam * w)) _ lam :=
    ((hasDerivAt_id' _).cos.fun_mul ((hasDerivAt_id' _).mul_const w).cos).fun_sub (((hasDerivAt_id' _).sin.const_mul (b / w)).fun_mul ((hasDerivAt_id' _).mul_const w).sin)
  rw [hder.deriv]
  field_simp
  ring

end MoistureUptakeOfAMouldingCompound
